import Mathlib

/-!
# Mutual drag of electrons and phonons in n-type silicon

Electrons drifting in n-type silicon pass momentum to phonons, which drift in turn. Both have drifted equilibrium distributions at temperature T. For a common drift velocity u, a = (E − ħk·u − ζ)/(k_BT) belongs to an electron of energy E, wave vector k and chemical potential ζ, and b = (ħω − ħq·u)/(k_BT) to a phonon of wave vector q. En is the phonon energy ħω and Te is k_BT.

In the steady state the phonon drift velocity is x/(1 + x) times that of the electrons. Here x, written xx or xs, is the phonons' momentum relaxation time by all routes except electrons, tt, divided by that into electrons at rest. te1 is the electrons' momentum relaxation time into phonons at rest, r the phonon quasi-momentum density per drift velocity, n1 the electron density, m1 the effective mass, e1 the elementary charge and s1 the sound speed.
-/

open Real

namespace MutualDragOfElectronsAndPhonons

/-- For electrons and phonons with equal drifts, the product of occupation factors for absorbing a phonon equals the product for the reverse emission. -/
theorem absorption_emission_balance_at_equal_drifts (a b : ℝ) (ha : 0 < a) (hb : 0 < b) (hne : exp b - 1 ≠ 0) :
    1 / (exp a + 1) * (1 - 1 / (exp (a + b) + 1)) / (exp b - 1) = 1 / (exp (a + b) + 1) * (1 - 1 / (exp a + 1)) * (1 / (exp b - 1) + 1) := by
  simp only [Real.exp_add, Real.exp_sub, Real.exp_neg]
  field_simp
  ring

/-- If the phonon drift is x/(1 + x) of the electron drift, the factor by which neglecting it overestimates the friction on the electrons is 1 + x. -/
theorem friction_overestimate_factor_eq_one_add_x (xx : ℝ) (hxx : 0 < xx) (hne : 1 - xx / (1 + xx) ≠ 0) :
    1 / (1 - xx / (1 + xx)) = 1 + xx := by
  field_simp
  ring

/-- For the Bose–Einstein occupation, minus the squared phonon energy times the derivative with respect to that energy equals k_BT times the phonon energy times the derivative with respect to k_BT. -/
theorem bose_energy_derivative_eq_temperature_derivative (En Te : ℝ) (hEn : 0 < En) (hTe : 0 < Te) (hne : exp (En / Te) - 1 ≠ 0) :
    (-En ^ 2) * deriv (fun En ↦ 1 / (exp (En / Te) - 1)) En = Te * En * deriv (fun Te ↦ 1 / (exp (En / Te) - 1)) Te := by
  have hder1 : HasDerivAt (fun En ↦ 1 / (exp (En / Te) - 1)) _ En :=
    (hasDerivAt_const _ 1).fun_div (((hasDerivAt_id' _).div_const Te).exp.sub_const 1) hne
  have hder2 : HasDerivAt (fun Te ↦ 1 / (exp (En / Te) - 1)) _ Te :=
    (hasDerivAt_const _ 1).fun_div (((hasDerivAt_const _ En).fun_div (hasDerivAt_id' _) (by positivity)).exp.sub_const 1) hne
  rw [hder1.deriv, hder2.deriv]
  field_simp
  ring

/-- The phonon-drag Peltier coefficient, given by the phonon inertia and the ratio of the drifts, equals −(ms²/e) times the ratio of the relaxation times tt and te1, divided by 1 + x. -/
theorem drag_peltier_coefficient_in_relaxation_times (r tt n1 m1 e1 s1 te1 xs : ℝ) (hr : 0 < r) (htt : 0 < tt) (hn1 : 0 < n1) (hm1 : 0 < m1)
    (he1 : 0 < e1) (hs1 : 0 < s1) (hte1 : 0 < te1) (exs : xs = n1 * m1 * tt / (r * te1)) :
    (-s1 ^ 2) * r * (xs / (1 + xs)) / (n1 * e1) = (-(m1 * s1 ^ 2 / e1)) * (tt / te1) / (1 + xs) := by
  subst exs
  field_simp

end MutualDragOfElectronsAndPhonons
